import Mathlib

/-!
# Two-line harmonic inversion: a weight from three samples and the pole-shift polynomial

In linear response, one orbital pair's share of an oxygen K-edge dipole signal is a sum of exponentials. Assuming two lines, its equally spaced samples are cₙ = d₁u₁ⁿ + d₂u₂ⁿ, with real weights dₖ and poles uₖ = exp(−iωₖτ), where τ is the sampling step and ωₖ the line's angular frequency relative to a carrier. The Padé method recovers poles and weights from Hankel matrices of the samples. To first order, sample errors shift u₁ through the coefficients of P₁(z) = (z − u₁)(z − u₂)²/(u₁ − u₂)².

In the theorems, x1 and x2 stand for the poles u₁ and u₂, w1 and w2 for the weights d₁ and d₂, s0, s1 and s2 for the samples c₀, c₁ and c₂, and x for the variable z. The signal's poles are complex; the identities are stated for positive real poles, weights and x.
-/

open Real

namespace TwoLineHarmonicInversionAWeight

/-- For a two-line signal with positive real poles x1, x2 and positive weights w1, w2, the first three samples and the second pole give the first weight: w1 = (s1 − x2·s0)²/(s2 − 2·x2·s1 + x2²·s0), provided the denominator is nonzero. -/
theorem first_weight_from_three_samples_and_second_pole (x1 x2 w1 w2 s0 s1 s2 : ℝ) (hx1 : 0 < x1) (hx2 : 0 < x2) (hw1 : 0 < w1) (hw2 : 0 < w2)
    (hne : s2 - 2 * x2 * s1 + x2 ^ 2 * s0 ≠ 0) (es0 : s0 = w1 + w2)
    (es1 : s1 = w1 * x1 + w2 * x2) (es2 : s2 = w1 * x1 ^ 2 + w2 * x2 ^ 2) :
    (s1 - x2 * s0) ^ 2 / (s2 - 2 * x2 * s1 + x2 ^ 2 * s0) = w1 := by
  subst es2 es1 es0
  grind

/-- For positive real x, x1 and x2, the numerator (x − x1)(x − x2)² of the first pole's shift polynomial is a cubic in x with coefficients 1, −(x1 + 2·x2), x2·(x2 + 2·x1) and −x1·x2², in order of descending powers. -/
theorem pole_shift_numerator_expansion (x x1 x2 : ℝ) (hx : 0 < x) (hx1 : 0 < x1) (hx2 : 0 < x2) :
    (x - x1) * (x - x2) ^ 2 = x ^ 3 - (x1 + 2 * x2) * x ^ 2 + x2 * (x2 + 2 * x1) * x - x1 * x2 ^ 2 := by
  ring

end TwoLineHarmonicInversionAWeight
